import Mathlib

/-!
# Solvent free-energy curves and driving-force dependence in concerted proton–electron transfer

An electron and a proton move in one concerted step within a pair of fixed geometry. The solvent is classical and responds linearly, with reorganisation energy L, and the coupling is weak. X is the energy needed to switch from reactant to product at frozen solvent, with the proton in its lowest level before and after. The reaction free energy between these lowest levels is called G in the first theorem and D in the second. The thermal energy k_BT is th.

The rate constant is taken as a sum of two terms, e1 and e2. Both start from the lowest proton level of the reactant; e1 leads to the lowest proton level of the product, e2 to one higher by w. A1 and B1 are their positive prefactors, independent of D.
-/

open Real

namespace SolventFreeEnergyCurvesAndDriving

/-- Adding the switching energy X to the reactant's parabolic free-energy curve, whose minimum is zero at X = G + L, gives a parabola of the same curvature. This product curve has its minimum at X = G − L, with the value G. -/
theorem reactant_curve_add_gap_eq_product_curve (L X G : ℝ) (hL : 0 < L) :
    (X - G - L) ^ 2 / (4 * L) + X = (X - G + L) ^ 2 / (4 * L) + G := by
  field_simp
  ring

/-- For a rate constant with two proton channels, −k_BT times the derivative of its logarithm with respect to the reaction free energy D is ½[1 + (D + ⟨w⟩)/L]. Here ⟨w⟩ is w times the second channel's share of the rate constant, e2/(e1 + e2). -/
theorem log_rate_slope_two_proton_channels (w th L A1 B1 D e1 e2 : ℝ) (hw : 0 < w) (hth : 0 < th) (hL : 0 < L) (hA1 : 0 < A1)
    (hB1 : 0 < B1) (ee1 : e1 = A1 * exp ((-(D + L) ^ 2) / (4 * L * th)))
    (ee2 : e2 = B1 * exp ((-(D + w + L) ^ 2) / (4 * L * th))) :
    (-th) * deriv (fun D ↦ log (A1 * exp ((-(D + L) ^ 2) / (4 * L * th)) + B1 * exp ((-(D + w + L) ^ 2) / (4 * L * th)))) D = (1 + (D + w * e2 / (e1 + e2)) / L) / 2 := by
  subst ee2 ee1
  have hder : HasDerivAt (fun D ↦ log (A1 * exp ((-(D + L) ^ 2) / (4 * L * th)) + B1 * exp ((-(D + w + L) ^ 2) / (4 * L * th)))) _ D :=
    ((((((hasDerivAt_id' _).add_const L).fun_pow 2).fun_neg.div_const (4 * L * th)).exp.const_mul A1).fun_add ((((((hasDerivAt_id' _).add_const w).add_const L).fun_pow 2).fun_neg.div_const (4 * L * th)).exp.const_mul B1)).log (by positivity)
  rw [hder.deriv]
  field_simp
  ring

end SolventFreeEnergyCurvesAndDriving
